import Mathlib

/-!
# Meixner solutions for the odd exciton states of a Coulomb chain

An electron and a hole on a chain are x lattice spacings apart. The separation hops with amplitude −t (t > 0), and the Coulomb energy is −g/|x| (g > 0) for x ≠ 0. Below the free band, write the energy as E = −2t cosh κ with κ > 0, and set z = exp(−κ) and v = g/(2t sinh κ). For x ≥ 1 the Schrödinger equation becomes the recurrence

ψ(x+1) + ψ(x−1) = [z + 1/z − v(1/z − z)/x] ψ(x).

Odd states have ψ(0) = 0; the ground state is even and is not among them. For v = n = 1, 2, … the odd states are ψ(x) = x zˣ Mₙ₋₁(x−1) on x ≥ 1, with the Meixner polynomial Mₙ₋₁(m) = ₂F₁(1−n, −m; 2; 1 − 1/z²). The theorems are algebraic identities for positive real x, z and v.
-/

open Real

namespace MeixnerSolutionsForTheOddExciton

/-- The bracket of the recurrence, multiplied by zx, equals x − 1 + (x+1)z² + (v−1)(z²−1). This is the coefficient of y(x−1) in the Meixner difference equation that arises from substituting ψ(x) = x zˣ y(x−1). -/
theorem recurrence_coefficient_matches_meixner_form (x z v : ℝ) (hx : 0 < x) (hz : 0 < z) (hv : 0 < v) :
    x - 1 + (x + 1) * z ^ 2 + (v - 1) * (z ^ 2 - 1) = z * x * (z + 1 / z - v * (1 / z - z) / x) := by
  field_simp
  ring

/-- The function ψ(x) = x zˣ satisfies the recurrence with v = 1 for x > 0. The common factor zˣ is divided out. -/
theorem first_odd_state_satisfies_recurrence (x z : ℝ) (hx : 0 < x) (hz : 0 < z) :
    (x + 1) * z + (x - 1) / z = (z + 1 / z - (1 / z - z) / x) * x := by
  field_simp
  ring

/-- The function ψ(x) = x zˣ [1 + (x−1)(1 − 1/z²)/2] satisfies the recurrence with v = 2 for x > 0. The common factor zˣ is divided out. -/
theorem second_odd_state_satisfies_recurrence (x z : ℝ) (hx : 0 < x) (hz : 0 < z) :
    (x + 1) * z * (1 + x * (1 - 1 / z ^ 2) / 2) + (x - 1) / z * (1 + (x - 2) * (1 - 1 / z ^ 2) / 2) = (z + 1 / z - 2 * (1 / z - z) / x) * x * (1 + (x - 1) * (1 - 1 / z ^ 2) / 2) := by
  field_simp
  ring

/-- The function ψ(x) = x zˣ [1 + (x−1)(1 − 1/z²) + (x−1)(x−2)(1 − 1/z²)²/6] satisfies the recurrence with v = 3 for x > 0. The common factor zˣ is divided out. -/
theorem third_odd_state_satisfies_recurrence (x z : ℝ) (hx : 0 < x) (hz : 0 < z) :
    (x + 1) * z * (1 + x * (1 - 1 / z ^ 2) + x * (x - 1) * (1 - 1 / z ^ 2) ^ 2 / 6) + (x - 1) / z * (1 + (x - 2) * (1 - 1 / z ^ 2) + (x - 2) * (x - 3) * (1 - 1 / z ^ 2) ^ 2 / 6) = (z + 1 / z - 3 * (1 / z - z) / x) * x * (1 + (x - 1) * (1 - 1 / z ^ 2) + (x - 1) * (x - 2) * (1 - 1 / z ^ 2) ^ 2 / 6) := by
  field_simp
  ring

end MeixnerSolutionsForTheOddExciton
